import Mathlib

/-!
# Resistance and recrystallised fraction of a copper film

A copper film of uniform thickness recrystallises from resistivity ri to a lower resistivity rf. Each region extends through the full thickness and obeys Ohm's law, borders add no resistance, and all resistances are taken at the same temperature. X is the recrystallised area fraction and mX the area average of the resistivity. rpar is the effective resistivity of parallel stripes of the two states with the current along them. The apparent fraction is the completed share of the total resistance drop, and its bias is the apparent fraction minus X.

For an isotropic arrangement, the effective resistivity divided by ρ̄ = (ri + rf)/2 is expanded as 1 + a₁d + a₂d² + …, with d = (ri − rf)/ρ̄. Exchanging the two states turns an effective resistivity ρₑ into ri·rf/ρₑ, which at second order requires 2a₂ − a₁² = −1/4.
-/

open Real

namespace ResistanceAndRecrystallisedFractionOfA

/-- For current along the stripes, the bias of the apparent fraction is X(1 − X)(ri − rf) divided by the area average of the resistivity with the two states exchanged. -/
theorem bias_for_current_along_stripes (X ri rf mX rpar : ℝ) (hX : 0 < X) (hri : 0 < ri) (hrf : 0 < rf)
    (hne : (1 - X) / ri + X / rf ≠ 0) (hne1 : ri - rf ≠ 0) (hne2 : (1 - X) * rf + X * ri ≠ 0)
    (emX : mX = (1 - X) * ri + X * rf) (erpar : rpar = 1 / ((1 - X) / ri + X / rf)) :
    (mX - rpar) / (ri - rf) = X * (1 - X) * (ri - rf) / ((1 - X) * rf + X * ri) := by
  subst erpar emX
  field_simp
  ring

/-- The area-weighted variance of the local resistivity in the two-state film is X(1 − X)(ri − rf)². -/
theorem variance_of_two_state_resistivity (X ri rf mX : ℝ) (hX : 0 < X) (hri : 0 < ri) (hrf : 0 < rf)
    (emX : mX = (1 - X) * ri + X * rf) :
    (1 - X) * (ri - mX) ^ 2 + X * (rf - mX) ^ 2 = X * (1 - X) * (ri - rf) ^ 2 := by
  subst emX
  ring

/-- The coefficients a₁ = 1/2 − X and a₂ = −X(1 − X)/2 satisfy the second-order exchange condition 2a₂ − a₁² = −1/4. -/
theorem expansion_coefficients_satisfy_exchange_condition (X : ℝ) (hX : 0 < X) :
    2 * ((-X) * (1 - X) / 2) - (1 / 2 - X) ^ 2 = (-1) / 4 := by
  ring

end ResistanceAndRecrystallisedFractionOfA
